import Mathlib

/-!
# Equilibrium pressure of a gaseous oxide over condensed oxides

An ideal gas MₘOₙ (m atoms of M, n of O) is in equilibrium with O₂ and pure stoichiometric condensed oxides a or b. Their O/M ratios are xa, xb > 0, and their Gibbs energies of formation per mole of M are ga, gb; gs is the gas's standard Gibbs energy of formation. l and l2 are values of ln(p(O₂)/p°), with p° the standard pressure, and t is RT. Over oxide a, M has chemical potential μ = ga − xa·t·l/2, likewise for b. The gas pressure p obeys gs + t·ln(p/p°) = m·μ + n·t·l/2.

In the last theorem, t is instead the temperature, rr is the gas constant, and hh, ss are the standard enthalpy and entropy, assumed constant, of Si(s) + SiO₂(s) = 2SiO(g). Where both solids coexist, the SiO pressure obeys ln(p/p°) = −(hh − t·ss)/(2·rr·t).
-/

open Real

namespace EquilibriumPressureOfAGaseousOxide

/-- Over oxide a, ln(p/p°) is a straight line in l, equal to (m·ga − gs)/t + (n − m·xa)·l/2. -/
theorem log_gas_pressure_affine_in_log_oxygen_pressure (m n xa t ga gs l : ℝ) (hm : 0 < m) (hn : 0 < n) (hxa : 0 < xa) (ht : 0 < t) :
    (m * (ga - xa * t * l / 2) + n * t * l / 2 - gs) / t = (m * ga - gs) / t + (n - m * xa) * l / 2 := by
  field_simp
  ring

/-- Over oxide a at fixed temperature, the derivative of ln(p/p°) with respect to l = ln(p(O₂)/p°) is (n − m·xa)/2. -/
theorem slope_of_log_gas_pressure (m n xa t ga gs l : ℝ) (hm : 0 < m) (hn : 0 < n) (hxa : 0 < xa) (ht : 0 < t) :
    deriv (fun l ↦ (m * (ga - xa * t * l / 2) + n * t * l / 2 - gs) / t) l = (n - m * xa) / 2 := by
  have hder : HasDerivAt (fun l ↦ (m * (ga - xa * t * l / 2) + n * t * l / 2 - gs) / t) _ l :=
    (((((((hasDerivAt_id' _).const_mul (xa * t)).div_const 2).const_sub ga).const_mul m).fun_add (((hasDerivAt_id' _).const_mul (n * t)).div_const 2)).sub_const gs).div_const t
  rw [hder.deriv]
  field_simp
  ring

/-- The chemical potential of M over b minus that over a at l, added to the chemical potential over a minus that over b at l2, equals t·(xb − xa)·(l2 − l)/2. -/
theorem sum_of_chemical_potential_differences (xa xb t ga gb l l2 : ℝ) (hxa : 0 < xa) (hxb : 0 < xb) (ht : 0 < t) :
    gb - xb * t * l / 2 - (ga - xa * t * l / 2) + (ga - xa * t * l2 / 2 - (gb - xb * t * l2 / 2)) = t * (xb - xa) * (l2 - l) / 2 := by
  ring

/-- For two oxides of different composition, the chemical potentials of M over a and over b are equal at l = 2(gb − ga)/((xb − xa)·t). -/
theorem chemical_potentials_equal_at_phase_boundary (xa xb t ga gb : ℝ) (hxa : 0 < xa) (hxb : 0 < xb) (ht : 0 < t) (hne : (xb - xa) * t ≠ 0) :
    ga - xa * t * (2 * (gb - ga) / ((xb - xa) * t)) / 2 = gb - xb * t * (2 * (gb - ga) / ((xb - xa) * t)) / 2 := by
  grind

/-- At the boundary l = 2(gb − ga)/((xb − xa)·t), the quantity t·ln(p/p°) over oxide a equals νa·ga + νb·gb − gs, where νa = (m·xb − n)/(xb − xa) and νb = (n − m·xa)/(xb − xa). -/
theorem log_gas_pressure_at_phase_boundary (m n xa xb t ga gb gs : ℝ) (hm : 0 < m) (hn : 0 < n) (hxa : 0 < xa) (hxb : 0 < xb)
    (ht : 0 < t) (hne : (xb - xa) * t ≠ 0) (hne1 : xb - xa ≠ 0) :
    m * ga - gs + (n - m * xa) * t * (2 * (gb - ga) / ((xb - xa) * t)) / 2 = (m * xb - n) / (xb - xa) * ga + (n - m * xa) / (xb - xa) * gb - gs := by
  field_simp
  ring

/-- The coefficients νa = (m·xb − n)/(xb − xa) and νb = (n − m·xa)/(xb − xa) satisfy xa·νa + xb·νb = n, so they balance oxygen without O₂ in the reaction that forms MₘOₙ from oxides a and b. -/
theorem boundary_reaction_balances_oxygen (m n xa xb : ℝ) (hm : 0 < m) (hn : 0 < n) (hxa : 0 < xa) (hxb : 0 < xb)
    (hne : xb - xa ≠ 0) :
    xa * (m * xb - n) / (xb - xa) + xb * (n - m * xa) / (xb - xa) = n := by
  field_simp
  ring

/-- Along the Si/SiO₂ boundary, with constant reaction enthalpy hh and entropy ss, the derivative of ln(p/p°) for SiO with respect to the temperature t is hh/(2·rr·t²). -/
theorem temperature_derivative_of_log_sio_pressure_at_boundary (t rr hh ss : ℝ) (ht : 0 < t) (hrr : 0 < rr) :
    deriv (fun t ↦ (-(hh - t * ss)) / (2 * rr * t)) t = hh / (2 * rr * t ^ 2) := by
  have hder : HasDerivAt (fun t ↦ (-(hh - t * ss)) / (2 * rr * t)) _ t :=
    (((hasDerivAt_id' _).mul_const ss).const_sub hh).fun_neg.fun_div ((hasDerivAt_id' _).const_mul (2 * rr)) (by positivity)
  rw [hder.deriv]
  field_simp
  ring

end EquilibriumPressureOfAGaseousOxide
